import Mathlib

/-!
# Index change of a silicon nitride film on removal of an N–H absorption band

An N–H absorption band of a model silicon nitride film is assumed to have the power absorption coefficient α = aa·g²·x²/D, where D = (w² − x²)² + g²·x². Here x is the vacuum wavenumber, w the band centre, g the full width at half maximum (both in wavenumbers), and aa the peak absorption coefficient; all are positive. Annealing removes a fraction η of the band without changing its centre or width. The Kramers–Kronig relation, taken as a premise, then gives the band's contribution to the refractive index change as Δn = −η·(aa·g/4π)·(w² − x²)/D. Complete removal means η = 1. In the variable pp = w² − x², the denominator is D = pp² + g²·(w² − pp), and Δn is proportional to pp/D.
-/

open Real

namespace IndexChangeOfASiliconNitride

/-- For pp > 0, the long-wavelength side of the band, and D ≠ 0, the derivative of the index line shape pp/D with respect to pp is (g²·w² − pp²)/D². -/
theorem index_line_shape_derivative (w g pp : ℝ) (hw : 0 < w) (hg : 0 < g) (hpp : 0 < pp)
    (hne : pp ^ 2 + g ^ 2 * (w ^ 2 - pp) ≠ 0)
    (hne1 : (pp ^ 2 + g ^ 2 * (w ^ 2 - pp)) ^ 2 ≠ 0) :
    deriv (fun pp ↦ pp / (pp ^ 2 + g ^ 2 * (w ^ 2 - pp))) pp = (g ^ 2 * w ^ 2 - pp ^ 2) / (pp ^ 2 + g ^ 2 * (w ^ 2 - pp)) ^ 2 := by
  have hder : HasDerivAt (fun pp ↦ pp / (pp ^ 2 + g ^ 2 * (w ^ 2 - pp))) _ pp :=
    (hasDerivAt_id' _).fun_div (((hasDerivAt_id' _).fun_pow 2).fun_add (((hasDerivAt_id' _).const_sub (w ^ 2)).const_mul (g ^ 2))) hne
  rw [hder.deriv]
  ring

/-- At the wavenumber x = √(w·(w + g)), the index change for complete removal of the band, −(aa·g/4π)·(w² − x²)/D, equals aa/(4π·(2w + g)). -/
theorem index_change_at_sqrt_centre_times_centre_plus_width (w g aa : ℝ) (hw : 0 < w) (hg : 0 < g) (haa : 0 < aa)
    (hne : (w ^ 2 - (√(w * (w + g))) ^ 2) ^ 2 + g ^ 2 * (√(w * (w + g))) ^ 2 ≠ 0) :
    (-aa) * g / (4 * π) * (w ^ 2 - (√(w * (w + g))) ^ 2) / ((w ^ 2 - (√(w * (w + g))) ^ 2) ^ 2 + g ^ 2 * (√(w * (w + g))) ^ 2) = aa / (4 * π * (2 * w + g)) := by
  field_simp
  rw [Real.sq_sqrt (by positivity)]
  ring

/-- The band's absorption coefficient aa·g²·x²/D equals the Lorentzian aa·g²/(τ² + g²) in the variable τ = x − w²/x. -/
theorem absorption_band_is_lorentzian_in_transformed_wavenumber (x w g aa : ℝ) (hx : 0 < x) (hw : 0 < w) (hg : 0 < g) (haa : 0 < aa)
    (hne : (x - w ^ 2 / x) ^ 2 + g ^ 2 ≠ 0) (hne1 : (w ^ 2 - x ^ 2) ^ 2 + g ^ 2 * x ^ 2 ≠ 0) :
    aa * g ^ 2 / ((x - w ^ 2 / x) ^ 2 + g ^ 2) = aa * g ^ 2 * x ^ 2 / ((w ^ 2 - x ^ 2) ^ 2 + g ^ 2 * x ^ 2) := by
  field_simp
  ring

end IndexChangeOfASiliconNitride
